import Mathlib

/-!
# Speed modulation of a copper disk under a porous salt layer

A rotating copper disk dissolves under a porous salt layer, with fixed product concentration at the metal. Its speed Ω is modulated slightly at angular frequency ω. D is the diffusivity, ν the kinematic viscosity, j the imaginary unit.

For the high-frequency flow, x is the distance from the disk surface times √(Ω/ν), and q stands for √(jω/Ω).

For the layer, lengths are in units of δ = (3D√ν/(aΩ^(3/2)))^(1/3), where the steady flow towards the surface has speed aΩ^(3/2)/√ν times the squared distance. z is the position outward from the layer's outer face, b the layer thickness, e1 the porosity; s stands for δ√(jω/D). At the outer face, co is the concentration modulation, y1 the flux modulation into the liquid per unit co without flow modulation, and S1 that from flow modulation at co = 0, with fluxes in units of D/δ.

Both q and s are taken as positive reals.
-/

open Real

namespace SpeedModulationOfACopperDisk

/-- The radial velocity modulation of the form x·exp(−qx)/q has the slope 1/q at the disk surface. -/
theorem wall_slope_of_radial_velocity_modulation (q : ℝ) (hq : 0 < q) :
    deriv (fun x ↦ x * exp ((-q) * x) / q) 0 = 1 / q := by
  have hder : HasDerivAt (fun x ↦ x * exp ((-q) * x) / q) _ 0 :=
    ((hasDerivAt_id' _).fun_mul ((hasDerivAt_id' _).const_mul (-q)).exp).div_const q
  rw [hder.deriv]
  norm_num

/-- Let the concentration modulation in the pores follow a hyperbolic sine that vanishes at the metal and equals co = −S1/(y1 + e1·s·coth(s·b)) at the outer face. Then the flux modulation leaving the pores there equals the flux modulation y1·co + S1 entering the liquid. -/
theorem flux_modulation_balance_at_outer_face (s b e1 y1 S1 co : ℝ) (hs : 0 < s) (hb : 0 < b) (he1 : 0 < e1) (hy1 : 0 < y1)
    (hS1 : 0 < S1) (eco : co = (-S1) / (y1 + e1 * s * cosh (s * b) / sinh (s * b))) :
    (-e1) * deriv (fun z ↦ (-S1) / (y1 + e1 * s * cosh (s * b) / sinh (s * b)) * sinh (s * (z + b)) / sinh (s * b)) 0 = y1 * co + S1 := by
  subst eco
  have hder : HasDerivAt (fun z ↦ (-S1) / (y1 + e1 * s * cosh (s * b) / sinh (s * b)) * sinh (s * (z + b)) / sinh (s * b)) _ 0 :=
    ((((hasDerivAt_id' _).add_const b).const_mul s).sinh.const_mul ((-S1) / (y1 + e1 * s * cosh (s * b) / sinh (s * b)))).div_const (sinh (s * b))
  rw [hder.deriv]
  field_simp
  ring

end SpeedModulationOfACopperDisk
